# Adding a nonzero multiple of the level projector to the Sternheimer equation imposes exactly the condition Pu = 0

When a weak static perturbation acts on a quantum state of energy E, the first-order change u of the state obeys a linear equation whose matrix H − E is singular, because it annihilates the unperturbed state. For a finite Hermitian matrix H, an orthogonal projector P onto states of energy E and a right-hand side that P annihilates, the file below proves that adding αP with α ≠ 0 to H − E gives an equation equivalent to the original one together with Pu = 0.

```lean
import Mathlib

open Matrix

namespace ShiftedSternheimer

noncomputable section

variable {n : Type*} [Fintype n] [DecidableEq n]

/-- The operator `H - E` of the Sternheimer equation. -/
def resid (H : Matrix n n ℂ) (E : ℝ) : Matrix n n ℂ := H - (E : ℂ) • 1

/-- The shifted operator `H - E + α P`. -/
def shifted (H : Matrix n n ℂ) (E : ℝ) (P : Matrix n n ℂ) (α : ℂ) : Matrix n n ℂ :=
  resid H E + α • P

/-- `P` is an orthogonal projector whose range consists of solutions of `(H - E) v = 0`. -/
structure LevelProjector (H : Matrix n n ℂ) (E : ℝ) (P : Matrix n n ℂ) : Prop where
  herm : P.IsHermitian
  idem : P * P = P
  level : resid H E * P = 0

/-- `P` leaves every solution of `(H - E) v = 0` unchanged. -/
def Exhausts (H : Matrix n n ℂ) (E : ℝ) (P : Matrix n n ℂ) : Prop :=
  ∀ v : n → ℂ, resid H E *ᵥ v = 0 → P *ᵥ v = v

variable {H P : Matrix n n ℂ} {E : ℝ}

/-- For Hermitian `H` the projector also annihilates `H - E` from the left. -/
theorem projector_mul_resid (hH : H.IsHermitian) (hP : LevelProjector H E P) :
    P * resid H E = 0 := by
  have hR : (resid H E)ᴴ = resid H E := by
    simp [resid, Matrix.conjTranspose_sub, Matrix.conjTranspose_smul, hH.eq]
  -- take the adjoint of `(H - E) P = 0`
  have h := congrArg Matrix.conjTranspose hP.level
  rwa [Matrix.conjTranspose_mul, hP.herm.eq, hR, Matrix.conjTranspose_zero] at h

/-- The shifted operator acts as `H - E` plus `α` times the projection. -/
theorem shifted_mulVec (α : ℂ) (u : n → ℂ) :
    shifted H E P α *ᵥ u = resid H E *ᵥ u + α • (P *ᵥ u) := by
  rw [shifted, Matrix.add_mulVec, Matrix.smul_mulVec]

/-- Shifted Sternheimer equation: for `α ≠ 0`, `u` solves `(H - E + α P) u = -Q b` with
`Q = 1 - P` if and only if `P u = 0` and `(H - E) u = -Q b`. -/
theorem shifted_sternheimer_iff (hH : H.IsHermitian) (hP : LevelProjector H E P)
    {α : ℂ} (hα : α ≠ 0) (b u : n → ℂ) :
    shifted H E P α *ᵥ u = -((1 - P) *ᵥ b) ↔
      P *ᵥ u = 0 ∧ resid H E *ᵥ u = -((1 - P) *ᵥ b) := by
  rw [shifted_mulVec]
  constructor
  · intro h
    have hQ : P * (1 - P) = 0 := by rw [mul_sub, mul_one, hP.idem, sub_self]
    -- project the equation onto the level: only the shift survives
    have h1 := congrArg (fun v => P *ᵥ v) h
    simp only [Matrix.mulVec_add, Matrix.mulVec_smul, Matrix.mulVec_neg,
      Matrix.mulVec_mulVec, projector_mul_resid hH hP, hP.idem, hQ,
      Matrix.zero_mulVec, zero_add, neg_zero] at h1
    have hu : P *ᵥ u = 0 := (smul_eq_zero.mp h1).resolve_left hα
    refine ⟨hu, ?_⟩
    rwa [hu, smul_zero, add_zero] at h
  · rintro ⟨hu, h⟩
    rw [hu, smul_zero, add_zero, h]

/-- For `α ≠ 0` the shifted operator is invertible if and only if `P` leaves every solution
of `(H - E) v = 0` unchanged. -/
theorem isUnit_shifted_iff (hH : H.IsHermitian) (hP : LevelProjector H E P)
    {α : ℂ} (hα : α ≠ 0) : IsUnit (shifted H E P α) ↔ Exhausts H E P := by
  rw [← Matrix.mulVec_injective_iff_isUnit]
  constructor
  · intro hinj v hv
    -- the part of `v` outside the range of `P` is annihilated by the shifted operator
    have h0 : shifted H E P α *ᵥ (P *ᵥ v - v) = shifted H E P α *ᵥ 0 := by
      rw [shifted_mulVec, Matrix.mulVec_sub, Matrix.mulVec_sub, Matrix.mulVec_mulVec,
        Matrix.mulVec_mulVec, hP.level, hP.idem, hv]
      simp
    exact sub_eq_zero.mp (hinj h0)
  · intro hE u w huw
    have h0 : shifted H E P α *ᵥ (u - w) = -((1 - P) *ᵥ (0 : n → ℂ)) := by
      rw [Matrix.mulVec_sub, Matrix.mulVec_zero, neg_zero]
      exact sub_eq_zero.mpr huw
    obtain ⟨h1, h2⟩ := (shifted_sternheimer_iff hH hP hα 0 (u - w)).mp h0
    rw [Matrix.mulVec_zero, neg_zero] at h2
    exact sub_eq_zero.mp ((hE _ h2).symm.trans h1)

/-- If `P` covers the whole level, the Sternheimer equation has exactly one solution
with `P u = 0`, for every perturbation vector `b`. -/
theorem sternheimer_existsUnique (hH : H.IsHermitian) (hP : LevelProjector H E P)
    (hE : Exhausts H E P) (b : n → ℂ) :
    ∃! u : n → ℂ, P *ᵥ u = 0 ∧ resid H E *ᵥ u = -((1 - P) *ᵥ b) := by
  have hU := (isUnit_shifted_iff hH hP (one_ne_zero : (1 : ℂ) ≠ 0)).mpr hE
  have key := shifted_sternheimer_iff hH hP (one_ne_zero : (1 : ℂ) ≠ 0) b
  obtain ⟨u, hu⟩ := Matrix.mulVec_surjective_iff_isUnit.mpr hU (-((1 - P) *ᵥ b))
  refine ⟨u, (key u).mp hu, fun w hw => ?_⟩
  exact Matrix.mulVec_injective_iff_isUnit.mpr hU (((key w).mpr hw).trans hu.symm)

/-- Without the shift, two vectors give the same `(H - E) u` if and only if they differ by
a vector in the range of `P`, provided `P` covers the whole level. -/
theorem unshifted_freedom (hP : LevelProjector H E P) (hE : Exhausts H E P)
    (u u' : n → ℂ) :
    resid H E *ᵥ u' = resid H E *ᵥ u ↔ ∃ w : n → ℂ, u' = u + P *ᵥ w := by
  constructor
  · intro h
    refine ⟨u' - u, ?_⟩
    rw [hE (u' - u) (by rw [Matrix.mulVec_sub, h, sub_self])]
    abel
  · rintro ⟨w, rfl⟩
    rw [Matrix.mulVec_add, Matrix.mulVec_mulVec, hP.level, Matrix.zero_mulVec, add_zero]

/-- The two-site hopping Hamiltonian. -/
def hop : Matrix (Fin 2) (Fin 2) ℂ := !![0, 1; 1, 0]

/-- The projector on the symmetric combination of the two sites. -/
def symProj : Matrix (Fin 2) (Fin 2) ℂ := !![1/2, 1/2; 1/2, 1/2]

/-- The hopping Hamiltonian, the energy `1` and the symmetric projector satisfy all the hypotheses
on `H`, `E` and `P` used above. -/
theorem hop_witness :
    hop.IsHermitian ∧ LevelProjector hop 1 symProj ∧ Exhausts hop 1 symProj := by
  refine ⟨?_, ⟨?_, ?_, ?_⟩, ?_⟩
  · unfold Matrix.IsHermitian
    ext i j
    fin_cases i <;> fin_cases j <;> simp [hop, Matrix.conjTranspose_apply]
  · unfold Matrix.IsHermitian
    ext i j
    fin_cases i <;> fin_cases j <;> simp [symProj, Matrix.conjTranspose_apply]
  · ext i j
    fin_cases i <;> fin_cases j <;>
      norm_num [symProj, Matrix.mul_apply, Fin.sum_univ_two]
  · ext i j
    fin_cases i <;> fin_cases j <;>
      norm_num [resid, hop, symProj, Matrix.mul_apply, Fin.sum_univ_two]
  · intro v hv
    -- the first row of `(H - 1) v = 0` says that both amplitudes agree
    have h0 : v 1 - v 0 = 0 := by
      have h := congrFun hv 0
      simp [resid, hop, Matrix.mulVec, dotProduct, Fin.sum_univ_two] at h
      linear_combination h
    ext i
    fin_cases i
    · simp [symProj, Matrix.mulVec, dotProduct, Fin.sum_univ_two]
      linear_combination (1 / 2) * h0
    · simp [symProj, Matrix.mulVec, dotProduct, Fin.sum_univ_two]
      linear_combination (-1 / 2) * h0

end

end ShiftedSternheimer
```

```lean
#print axioms ShiftedSternheimer.sternheimer_existsUnique
#print axioms ShiftedSternheimer.unshifted_freedom
```

```
'ShiftedSternheimer.sternheimer_existsUnique' depends on axioms: [propext, Classical.choice, Quot.sound]
'ShiftedSternheimer.unshifted_freedom' depends on axioms: [propext, Classical.choice, Quot.sound]
```

## The equivalence in words

The central theorem is `shifted_sternheimer_iff`. Let H be Hermitian, let P be an orthogonal projector onto states of energy E, and let α be nonzero. The theorems on invertibility and on the unique solution also assume this of H and P, although their docstrings do not repeat it. Write Q = 1 − P, and let b be any complex vector. The theorem says that

(H − E + αP)u = −Qb

holds if and only if both of the following hold:

Pu = 0
(H − E)u = −Qb.

In Lean, H and P are square complex matrices whose rows and columns are labelled by a finite type `n`, and states are functions `n → ℂ`, that is, columns of amplitudes in an orthonormal basis. The product of a matrix and a vector is written `*ᵥ`. The energy `E` is a real number, which `resid H E` converts to a complex one when it forms H − E. The matrix `shifted H E P α` is H − E + αP. The shift α may be any nonzero complex number, so the usual real shift is included.

The hypothesis `LevelProjector H E P` collects three statements. The field `herm` says that P is Hermitian and `idem` says that P² = P; together they make P an orthogonal projector. The field `level` says that (H − E)P = 0, so every vector in the range of P is either zero or an eigenvector with energy E.

Nothing in this structure requires P to cover all states of energy E. For a degenerate level, P may project onto a single member, and the equivalence still holds. Full coverage is a separate condition, `Exhausts H E P`: every v with (H − E)v = 0 satisfies Pv = v. It is needed for the shifted matrix to be invertible, for a solution with Pu = 0 to exist for every b and be unique, and for the range of P to describe all the freedom left in the unshifted equation.

## The perturbed state behind the equation

Take a nondegenerate normalised state ψ₀ with Hψ₀ = Eψ₀, and perturb the Hamiltonian to H + λV, with V Hermitian and λ small. Write the perturbed state as ψ₀ + λu + … and its energy as E + λE₁ + …. The terms of first order in λ give

(H − E)u = −(V − E₁)ψ₀.

Projecting on ψ₀ gives E₁ = ⟨ψ₀|V|ψ₀⟩. With P = |ψ₀⟩⟨ψ₀| and b = Vψ₀, the product E₁ψ₀ is Pb, and the equation becomes

(H − E)u = −Qb.

This is the Sternheimer equation. It leaves the component of u along ψ₀ undetermined, and the condition Pu = 0 sets that component to zero. This is the choice known as intermediate normalisation, in which the perturbed state keeps overlap 1 with ψ₀.

The file starts from the linear equation and does not derive it from the perturbed eigenvalue problem. The vector b is arbitrary but does not depend on u, so the change that a self-consistent potential would undergo in response to the perturbation, which would enter through b, is not part of the model. The basis is finite and orthonormal; an overlap matrix for non-orthogonal orbitals does not appear.

For static linear-response calculations with a fixed, finite Hamiltonian matrix, the result means that the condition Pu = 0 can be built into the linear system itself. If P covers the level, the system is also nonsingular.

## Projecting the shifted equation onto the level

The derivation needs P to annihilate H − E from the left as well as from the right. Since H is Hermitian and E is real, H − E is its own adjoint. Taking the adjoint of (H − E)P = 0 therefore gives

P(H − E) = 0.

This is the lemma `projector_mul_resid`. Its proof first establishes that `resid H E` is Hermitian, then applies the conjugate transpose to both sides of `hP.level` and reverses the order of the product.

Now suppose that the shifted equation holds, and apply P to it. On the left,

P(H − E + αP)u = P(H − E)u + αP²u = αPu.

On the right,

−PQb = −(P − P²)b = 0.

Hence αPu = 0, and because α ≠ 0, Pu = 0. The term αPu in the shifted equation then vanishes, and what remains is (H − E)u = −Qb.

For the converse, suppose that Pu = 0 and (H − E)u = −Qb. Then

(H − E + αP)u = (H − E)u + αPu = −Qb.

The Lean proof follows the same route. The lemma `shifted_mulVec` splits the shifted operator into its two terms. In the forward direction, `hQ` records PQ = 0, and `congrArg` applies P to both sides of the equation. The following `simp only` reduces the outcome to αPu = 0, from which `smul_eq_zero` and `hα` give Pu = 0. Putting this back into the original equation removes the shift. The reverse direction is a single chain of substitutions.

The value of α has no influence on which vectors u are solutions, as long as it is not zero. Its size does affect the spectrum of the matrix that a solver has to handle: vectors in the range of P are multiplied by α, while the eigenvectors of H orthogonal to that range keep their eigenvalues of H − E.

## Invertibility requires the whole level

If the level is degenerate and P misses part of it, some nonzero state of energy E is orthogonal to the range of P. Both H − E and αP annihilate that state, so the shifted matrix is still singular. The theorem `isUnit_shifted_iff` makes the condition exact: for α ≠ 0, the shifted matrix is invertible if and only if P leaves every solution of (H − E)v = 0 unchanged.

Suppose first that the shifted matrix is invertible and that (H − E)v = 0. Set d = Pv − v. Then

(H − E + αP)d = (H − E)Pv − (H − E)v + α(P²v − Pv) = 0.

An invertible matrix sends only the zero vector to zero, so d = 0 and Pv = v.

Conversely, suppose that P covers the level and that the shifted matrix sends u and w to the same vector. Their difference d = u − w solves the shifted equation with b = 0. By the equivalence already shown, Pd = 0 and (H − E)d = 0. Coverage of the level turns the second equation into Pd = d, so d = 0 and u = w. The matrix is injective, and an injective square matrix is invertible.

The Lean proof begins by replacing invertibility with injectivity through `Matrix.mulVec_injective_iff_isUnit`. Each `h0` is then the corresponding statement about d, and the second half calls `shifted_sternheimer_iff` with `b` equal to zero.

Existence and uniqueness follow in `sternheimer_existsUnique`: if P covers the level, then for every b there is exactly one u with Pu = 0 and (H − E)u = −Qb. No shift appears in this statement. The proof chooses α = 1, solves the invertible shifted system, and carries the solution back through the equivalence. Uniqueness is carried over in the same way.

The theorem `unshifted_freedom` describes what happens without the condition Pu = 0. If P covers the level, then

(H − E)u′ = (H − E)u

holds exactly when u′ = u + Pw for some vector w. In one direction, u′ − u is annihilated by H − E, so P leaves it unchanged and w = u′ − u serves. In the other, (H − E)Pw = 0. The shift thus removes precisely the freedom to add states of the level itself.

## Two sites joined by hopping

The theorem `hop_witness` checks all the hypotheses on H, E and P in a small example. The matrix `hop` has zero on-site energies and hopping amplitude 1 between two sites. The symmetric state s = (1, 1)/√2 has energy 1 and the antisymmetric state a = (1, −1)/√2 has energy −1. The matrix `symProj`, with all four entries equal to 1/2, is the projector |s⟩⟨s|.

The Lean proof verifies the matrix identities entry by entry. For `Exhausts`, the first row of (H − 1)v = 0 reads v₁ − v₀ = 0, with the sites numbered 0 and 1 as in the file. Both amplitudes are therefore equal, and averaging them with P changes nothing.

A perturbation that raises the energy of site 0 shows the equation at work. With V = diag(1, 0) and ψ₀ = s, the vectors are

b = Vs = (1, 0)/√2
Qb = (1, −1)/(2√2) = a/2.

Since (H − 1)a = −2a, the solution with Pu = 0 is

u = a/4 = (1, −1)/(4√2).

The shifted matrix has eigenvalue α on s and −2 on a. It is invertible for every α ≠ 0, and it returns the same u each time.

## A projector onto several levels

The condition (H − E)P = 0 ties P to one energy. Response calculations for many electrons often use a projector onto all occupied orbitals, whose energies differ, and such a projector does not satisfy `level`. The statement could have been modelled for this case by requiring only that P commute with H.

Applying P to the shifted equation would then give

(H − E + α)Pu = 0

in place of αPu = 0. To conclude that Pu = 0, it would no longer be enough that α ≠ 0: the number E − α must differ from every energy of H within the range of P. A real α larger than the spread of the occupied energies meets this requirement when E is itself an occupied energy, because E − α then lies below all of them. The price of the wider model is a condition on α that depends on the spectrum, whereas for a single level any nonzero shift will do.
